import Mathlib

/-!
# Product of two Gaussians and the first Hermite Gaussian

Two Gaussians exp(−a(x − A)²) and exp(−b(x − B)²) lie on the x axis. Here x is the position, A and B are their real centres, and a, b > 0 are their exponents. Their product is proportional to a single Gaussian with exponent p = a + b and centre P = (aA + bB)/p. Derivatives of this Gaussian with respect to P are the Hermite Gaussians, in which products of Cartesian Gaussians are expanded.

In the second theorem, p is any positive exponent and P any real centre. L0 = exp(−p(x − P)²) is the Hermite Gaussian of order zero. L1 is the Hermite Gaussian of order one, the derivative of L0 with respect to the centre P at fixed x and p.
-/

open Real

namespace ProductOfTwoGaussiansAndThe

/-- For positive exponents a and b, the sum a(x − A)² + b(x − B)² equals (a + b) times the squared distance of x from the weighted centre (aA + bB)/(a + b), plus the term ab(A − B)²/(a + b), which does not depend on x. -/
theorem gaussian_product_exponent_complete_square (x A B a b : ℝ) (ha : 0 < a) (hb : 0 < b) :
    a * (x - A) ^ 2 + b * (x - B) ^ 2 = (a + b) * (x - (a * A + b * B) / (a + b)) ^ 2 + a * b / (a + b) * (A - B) ^ 2 := by
  field_simp
  ring

/-- The first Hermite Gaussian L1, the derivative of L0 = exp(−p(x − P)²) with respect to its centre P, equals 2p(x − P) times L0. -/
theorem first_hermite_gaussian_eq_linear_factor_mul_gaussian (x P p L0 L1 : ℝ) (hp : 0 < p) (eL0 : L0 = exp ((-p) * (x - P) ^ 2))
    (eL1 : L1 = deriv (fun P ↦ exp ((-p) * (x - P) ^ 2)) P) :
    L1 = 2 * p * (x - P) * L0 := by
  subst eL1 eL0
  have hder : HasDerivAt (fun P ↦ exp ((-p) * (x - P) ^ 2)) _ P :=
    ((((hasDerivAt_id' _).const_sub x).fun_pow 2).const_mul (-p)).exp
  rw [hder.deriv]
  ring

end ProductOfTwoGaussiansAndThe
